import Mathlib

/-!
# The contact of a two-component Fermi gas: dimers, the hot gas and the closed-channel fraction

A balanced two-component Fermi gas has atomic mass m, total density n, thermal wavelength lam and zero-range interactions with scattering length a; x = −1/a. The contact density C sets the adiabatic slope ħ²C/(4πm) of the energy density with respect to x.

In the hot gas the fugacity is z = n·lam³/2. A pair's relative motion, with wave number k, is enclosed in a large sphere of radius L. For x ≥ 0, C is a prefactor times Q = ∫₀^∞ k²·exp(−lam²k²/(2π))/(k²+x²) dk.

Near a broad Feshbach resonance, a = ab·(1−D/b), where ab is the background scattering length, b the magnetic field minus its resonant value, and D the resonance width. The closed-channel fraction is Z = Rs·C·(1−ab/a)²/(2πn). The resonance length is Rs = ħ²/(m·ab·μ·D), with μ the derivative of the closed-channel molecule's energy with respect to the field.
-/

open Real

namespace TheContactOfATwoComponent

/-- For a > 0, the dimer energy −1/a², in units of ħ²/m, has a slope a²·d/da (that is, d/dx) equal to the dimer contact 8π/a divided by 4π. -/
theorem dimer_energy_slope_eq_contact_div_four_pi (a : ℝ) (ha : 0 < a) :
    a ^ 2 * deriv (fun a ↦ (-1) / a ^ 2) a = 8 * π / a / (4 * π) := by
  have hder : HasDerivAt (fun a ↦ (-1) / a ^ 2) _ a :=
    (hasDerivAt_const _ (-1)).fun_div ((hasDerivAt_id' _).fun_pow 2) (by positivity)
  rw [hder.deriv]
  field_simp
  ring

/-- The product of 16π², the weight z², the centre-of-mass factor 2^(3/2)/lam³, the leading density of states L/π and the normalisation 1/(2πL) equals 2^(5/2)·n²·lam³, independent of L. -/
theorem hot_gas_contact_prefactor_from_pair_states (lam n L : ℝ) (hlam : 0 < lam) (hn : 0 < n) (hL : 0 < L) :
    16 * π ^ 2 * (n * lam ^ 3 / 2) ^ 2 * (√2) ^ 3 / lam ^ 3 * (L / π) / (2 * π * L) = (√2) ^ 5 * n ^ 2 * lam ^ 3 := by
  field_simp
  rw [Real.sq_sqrt (by positivity)]
  ring

/-- With z = n·lam³/2, the prefactor 2^(9/2)·z²/lam³ of Q in the hot-gas contact density equals 2^(5/2)·n²·lam³. -/
theorem hot_gas_contact_prefactor_in_terms_of_density (lam n : ℝ) (hlam : 0 < lam) (hn : 0 < n) :
    (√2) ^ 9 * (n * lam ^ 3 / 2) ^ 2 / lam ^ 3 = (√2) ^ 5 * n ^ 2 * lam ^ 3 := by
  grind

/-- With z = n·lam³/2, the contact density 16π·z²/lam⁴ of the hot gas at unitarity equals 4π·n²·lam². -/
theorem unitary_hot_gas_contact_in_terms_of_density (lam n : ℝ) (hlam : 0 < lam) (hn : 0 < n) :
    16 * π * (n * lam ^ 3 / 2) ^ 2 / lam ^ 4 = 4 * π * n ^ 2 * lam ^ 2 := by
  field_simp
  ring

/-- For positive k and x, the derivative of the s-wave phase shift arctan(k/x) with respect to k is x/(k² + x²). -/
theorem phase_shift_deriv_wave_number (k x : ℝ) (hk : 0 < k) (hx : 0 < x) :
    deriv (fun k ↦ arctan (k / x)) k = x / (k ^ 2 + x ^ 2) := by
  have hder : HasDerivAt (fun k ↦ arctan (k / x)) _ k :=
    ((hasDerivAt_id' _).div_const x).arctan
  rw [hder.deriv]
  field_simp
  ring

/-- For positive k and x, the derivative of the s-wave phase shift arctan(k/x) with respect to x is −k/(k² + x²). -/
theorem phase_shift_deriv_neg_inverse_scattering_length (k x : ℝ) (hk : 0 < k) (hx : 0 < x) :
    deriv (fun x ↦ arctan (k / x)) x = (-k) / (k ^ 2 + x ^ 2) := by
  have hder : HasDerivAt (fun x ↦ arctan (k / x)) _ x :=
    ((hasDerivAt_const _ k).fun_div (hasDerivAt_id' _) (by positivity)).arctan
  rw [hder.deriv]
  field_simp
  ring

/-- For positive b, D and ab with b ≠ D, the derivative of x = −1/(ab·(1 − D/b)) with respect to the field offset b is D/(ab·(b − D)²). -/
theorem neg_inverse_scattering_length_deriv_field (b D ab : ℝ) (hb : 0 < b) (hD : 0 < D) (hab : 0 < ab) (hne : ab * (1 - D / b) ≠ 0)
    (hne1 : ab * (b - D) ^ 2 ≠ 0) :
    deriv (fun b ↦ (-1) / (ab * (1 - D / b))) b = D / (ab * (b - D) ^ 2) := by
  have hder : HasDerivAt (fun b ↦ (-1) / (ab * (1 - D / b))) _ b :=
    (hasDerivAt_const _ (-1)).fun_div ((((hasDerivAt_const _ D).fun_div (hasDerivAt_id' _) (by positivity)).const_sub 1).const_mul ab) hne
  rw [hder.deriv]
  field_simp
  ring

/-- For positive b, D and ab with a = ab·(1 − D/b) nonzero, the derivative of x = −1/a with respect to the field offset b is (1 − ab/a)²/(ab·D). -/
theorem neg_inverse_scattering_length_deriv_field_in_terms_of_a (b D ab : ℝ) (hb : 0 < b) (hD : 0 < D) (hab : 0 < ab) (hne : ab * (1 - D / b) ≠ 0) :
    deriv (fun b ↦ (-1) / (ab * (1 - D / b))) b = (1 - ab / (ab * (1 - D / b))) ^ 2 / (ab * D) := by
  have hder : HasDerivAt (fun b ↦ (-1) / (ab * (1 - D / b))) _ b :=
    (hasDerivAt_const _ (-1)).fun_div ((((hasDerivAt_const _ D).fun_div (hasDerivAt_id' _) (by positivity)).const_sub 1).const_mul ab) hne
  rw [hder.deriv]
  grind

/-- For positive a, n, ab and Rs, inserting C = 4π²n²a² into the closed-channel fraction gives Z = 2π·Rs·n·(a − ab)². -/
theorem closed_channel_fraction_for_contact_quadratic_in_a (a n ab Rs : ℝ) (ha : 0 < a) (hn : 0 < n) (hab : 0 < ab) (hRs : 0 < Rs) :
    Rs * 4 * π ^ 2 * n ^ 2 * a ^ 2 / (2 * π * n) * (1 - ab / a) ^ 2 = 2 * π * Rs * n * (a - ab) ^ 2 := by
  field_simp
  ring

/-- For positive a, n, ab and Rs, inserting the dimer-gas contact density C = 4πn/a into the closed-channel fraction gives Z = (2·Rs/a)·(1 − ab/a)², independent of the density. -/
theorem closed_channel_fraction_of_dimer_gas (a n ab Rs : ℝ) (ha : 0 < a) (hn : 0 < n) (hab : 0 < ab) (hRs : 0 < Rs) :
    Rs * (4 * π * n / a) / (2 * π * n) * (1 - ab / a) ^ 2 = 2 * Rs / a * (1 - ab / a) ^ 2 := by
  field_simp
  ring

end TheContactOfATwoComponent
